import Mathlib

/-!
# Flop counts for the direct Fourier sum and the three-dimensional FFT

The discrete Fourier transform of N complex samples x_n is X_k = Σ_n x_n W^(nk), with W = exp(−2πi/N). A complex addition costs 2 real floating-point operations (flops) and a complex multiplication costs 6. Powers of W come from a table, and every product is charged. The following counts are premises: the direct sum takes N² multiplications and N(N − 1) additions; the radix-2 fast Fourier transform (FFT), for N a power of two, takes 5N log₂N flops; and a transform on an L × L × L grid splits into three sweeps, each of L² transforms of length L.

The variable z is a positive real number. It stands for the number of samples N in the direct-sum theorem, and for the number of points per axis L in the three-sweep theorem. Here log is the natural logarithm, so log z / log 2 is log₂z.
-/

open Real

namespace FlopCountsForTheDirectFourier

/-- With z = N, the N² complex multiplications at 6 flops each and the N(N − 1) complex additions at 2 flops each add up to 8N² − 2N flops. -/
theorem direct_sum_flop_count (z : ℝ) (hz : 0 < z) :
    6 * z ^ 2 + 2 * z * (z - 1) = 8 * z ^ 2 - 2 * z := by
  ring

/-- With z = L, three sweeps of L² transforms at 5L log₂L flops each add up to 5L³ log₂(L³) flops, which is 5N log₂N for N = L³ grid points. -/
theorem three_sweep_fft_flop_count (z : ℝ) (hz : 0 < z) (hne : log 2 ≠ 0) :
    3 * z ^ 2 * 5 * z * log z / log 2 = 5 * z ^ 3 * log (z ^ 3) / log 2 := by
  simp
  ring

end FlopCountsForTheDirectFourier
